import Mathlib

/-!
# Hole density at which a silicon cap on a Ge or SiGe channel starts to fill

A p-channel stack comprises gate, oxide, undoped silicon cap (thickness d, absolute permittivity es) and a Ge or SiGe channel, which the valence-band offset dE favours for holes. At zero temperature, holes of total sheet density ps form two sheets: pb buried at the cap–channel interface, ps − pb at the oxide. q is the elementary charge; Cx and Cc = es/d are the oxide and cap capacitances per area. Neglecting depletion charge, confinement and band filling, the cap starts filling at p* = es·dE/(q²·d), where pb saturates. Gate drive is the gate voltage's decrease from where ps vanishes.

An extended model adds ionised donors of sheet density Ns below the cap, confinement energies dc (cap) and db (channel), and each sheet's density of states gs. En is the in-plane kinetic energy, mh the in-plane hole mass, and hb is ħ.
-/

open Real

namespace HoleDensityAtWhichASilicon

/-- Half the sheet charge on the gate side of the cap (−q·ps on the gate, q·(ps − pb) in the cap sheet) minus half the buried charge q·pb equals −q·pb. This displacement field in the cap does not depend on ps. -/
theorem cap_displacement_from_sheet_charges (q pb ps : ℝ) (hq : 0 < q) (hpb : 0 < pb) (hps : 0 < ps) :
    ((-q) * ps + q * (ps - pb) - q * pb) / 2 = (-q) * pb := by
  ring

/-- At fixed ps, the offset energy plus the cap's field energy per area, W(pb) = dE·(ps − pb) + q²·d·pb²/(2·es), satisfies W(pb) − W(p*) = q²·d/(2·es)·(pb − p*)². -/
theorem energy_excess_is_quadratic_about_threshold (q d es dE pb ps : ℝ) (hq : 0 < q) (hd : 0 < d) (hes : 0 < es) (hdE : 0 < dE)
    (hpb : 0 < pb) (hps : 0 < ps) :
    dE * (ps - pb) + q ^ 2 * d * pb ^ 2 / (2 * es) - (dE * (ps - es * dE / (q ^ 2 * d)) + q ^ 2 * d * (es * dE / (q ^ 2 * d)) ^ 2 / (2 * es)) = q ^ 2 * d / (2 * es) * (pb - es * dE / (q ^ 2 * d)) ^ 2 := by
  field_simp
  ring

/-- At pb = 2p*, the excess energy per area q²·d/(2·es)·(pb − p*)² equals dE·p*/2. -/
theorem energy_excess_at_twice_threshold (q d es dE : ℝ) (hq : 0 < q) (hd : 0 < d) (hes : 0 < es) (hdE : 0 < dE) :
    q ^ 2 * d / (2 * es) * (2 * es * dE / (q ^ 2 * d) - es * dE / (q ^ 2 * d)) ^ 2 = dE * (es * dE / (q ^ 2 * d)) / 2 := by
  field_simp
  ring

/-- At the threshold density p* = Cc·dE/q², the voltage drops q·p*/Cx across the oxide and q·p*/Cc across the cap add up to the gate drive (dE/q)·(1 + Cc/Cx). -/
theorem gate_drive_at_threshold (q dE Cx Cc : ℝ) (hq : 0 < q) (hdE : 0 < dE) (hCx : 0 < Cx) (hCc : 0 < Cc) :
    q * (Cc * dE / q ^ 2) / Cx + q * (Cc * dE / q ^ 2) / Cc = dE / q * (1 + Cc / Cx) := by
  field_simp
  ring

/-- For the gate drive below the threshold, V = q·ps/Cx + q·ps/Cc, the capacitance per area q/(dV/dps) is the series combination 1/(1/Cx + 1/Cc). -/
theorem series_capacitance_below_threshold (q ps Cx Cc : ℝ) (hq : 0 < q) (hps : 0 < ps) (hCx : 0 < Cx) (hCc : 0 < Cc)
    (hne : deriv (fun ps ↦ q * ps / Cx + q * ps / Cc) ps ≠ 0) :
    q / deriv (fun ps ↦ q * ps / Cx + q * ps / Cc) ps = 1 / (1 / Cx + 1 / Cc) := by
  have hder : HasDerivAt (fun ps ↦ q * ps / Cx + q * ps / Cc) _ ps :=
    (((hasDerivAt_id' _).const_mul q).div_const Cx).fun_add (((hasDerivAt_id' _).const_mul q).div_const Cc)
  rw [hder.deriv]
  field_simp

/-- For the gate drive above the threshold, V = q·ps/Cx + dE/q, the capacitance per area q/(dV/dps) is the oxide capacitance Cx. -/
theorem oxide_capacitance_above_threshold (q dE ps Cx : ℝ) (hq : 0 < q) (hdE : 0 < dE) (hps : 0 < ps) (hCx : 0 < Cx)
    (hne : deriv (fun ps ↦ q * ps / Cx + dE / q) ps ≠ 0) :
    q / deriv (fun ps ↦ q * ps / Cx + dE / q) ps = Cx := by
  have hder : HasDerivAt (fun ps ↦ q * ps / Cx + dE / q) _ ps :=
    (((hasDerivAt_id' _).const_mul q).div_const Cx).add_const (dE / q)
  rw [hder.deriv]
  field_simp

/-- A twofold degenerate two-dimensional parabolic band has 2π·k²/(2π)² states per area below the energy En, with k² = 2·mh·En/hb². The derivative of this number with respect to En is the constant mh/(π·hb²). -/
theorem two_dimensional_density_of_states_is_constant (En mh hb : ℝ) (hEn : 0 < En) (hmh : 0 < mh) (hhb : 0 < hb) :
    deriv (fun En ↦ 2 * π * (2 * mh * En / hb ^ 2) / (2 * π) ^ 2) En = mh / (π * hb ^ 2) := by
  have hder : HasDerivAt (fun En ↦ 2 * π * (2 * mh * En / hb ^ 2) / (2 * π) ^ 2) _ En :=
    ((((hasDerivAt_id' _).const_mul (2 * mh)).div_const (hb ^ 2)).const_mul (2 * π)).div_const ((2 * π) ^ 2)
  rw [hder.deriv]
  field_simp

/-- In the extended model, at the buried density pb = [p*·(1 + (dc − db)/dE) − Ns]/(1 + γ), with γ = es/(q²·d·gs), the level separation dE + dc − db − q²·d·(pb + Ns)/es minus the band-filling energy pb/gs vanishes. The identity is written with dE added to both sides. -/
theorem extended_onset_density_satisfies_onset_condition (q d es dE gs Ns dc db : ℝ) (hq : 0 < q) (hd : 0 < d) (hes : 0 < es) (hdE : 0 < dE)
    (hgs : 0 < gs) (hNs : 0 < Ns) (hdc : 0 < dc) (hdb : 0 < db) :
    dE + dc - db - q ^ 2 * d * ((es * dE / (q ^ 2 * d) * (1 + (dc - db) / dE) - Ns) / (1 + es / (q ^ 2 * d * gs)) + Ns) / es - (es * dE / (q ^ 2 * d) * (1 + (dc - db) / dE) - Ns) / (1 + es / (q ^ 2 * d * gs)) / gs + dE = dE := by
  field_simp
  ring

end HoleDensityAtWhichASilicon
